import Mathlib

/-!
# Velocity distribution of sputtered atoms: algebraic steps towards the Doppler profile

Atoms are sputtered from a flat target with total flux Gf, cosine law cos(th)/π per solid angle and Thompson energy distribution 2UE/(E+U)³. They fly freely, probed by a laser along x, parallel to the surface. An atom has mass ms, speed vv, energy E = ms·vv²/2, angle th to the surface normal z, and velocity components uu along x, ρ·sin(ph) along y and ρ·cos(ph) along z. The surface binding energy U = ms·bb²/2 defines the speed bb, and yy = uu/bb. The distribution of uu follows by integrating the phase-space density, proportional to 1/(uu²+bb²+ρ²)³, over the other two components. At height h on the axis of an emitting disc of radius R, with kk = h/√(h²+R²), only atoms with cos(ph) > kk and ρ² > ρ₀² = kk²·uu²/(cos²(ph)−kk²) arrive.
-/

open Real

namespace VelocityDistributionOfSputteredAtomsAlgebraic

/-- The Thompson energy distribution at E = ms·vv²/2, multiplied by the derivative dE/dvv, equals 4·bb²·vv³/(vv²+bb²)³, the distribution of the flux over speed. -/
theorem thompson_distribution_in_terms_of_speed (ms vv bb : ℝ) (hms : 0 < ms) (hvv : 0 < vv) (hbb : 0 < bb) :
    2 * (ms * bb ^ 2 / 2) * (ms * vv ^ 2 / 2) / (ms * vv ^ 2 / 2 + ms * bb ^ 2 / 2) ^ 3 * deriv (fun vv ↦ ms * vv ^ 2 / 2) vv = 4 * bb ^ 2 * vv ^ 3 / (vv ^ 2 + bb ^ 2) ^ 3 := by
  have hder : HasDerivAt (fun vv ↦ ms * vv ^ 2 / 2) _ vv :=
    (((hasDerivAt_id' _).fun_pow 2).const_mul ms).div_const 2
  rw [hder.deriv]
  field_simp
  ring

/-- Dividing the cosine-Thompson flux per unit speed and solid angle by the nonzero factor vv³·cos(th) gives the phase-space density 4·Gf·bb²/(π·(vv²+bb²)³), which does not contain the angle th. -/
theorem flux_to_phase_space_density_cancels_angle (vv bb Gf th : ℝ) (hvv : 0 < vv) (hbb : 0 < bb) (hGf : 0 < Gf) (hth : 0 < th)
    (hne : vv ^ 3 * cos th ≠ 0) :
    Gf * cos th / π * 4 * bb ^ 2 * vv ^ 3 / (vv ^ 2 + bb ^ 2) ^ 3 / (vv ^ 3 * cos th) = 4 * Gf * bb ^ 2 / (π * (vv ^ 2 + bb ^ 2) ^ 3) := by
  grind

/-- With the radial lower limit ρ₀ for the disc, and cos²(ph) ≠ kk², the sum uu² + bb² + ρ₀² equals bb²·((1+uu²/bb²)·cos²(ph) − kk²)/(cos²(ph) − kk²). -/
theorem disc_radial_cutoff_in_reduced_velocity (bb uu ph kk : ℝ) (hbb : 0 < bb) (huu : 0 < uu) (hph : 0 < ph) (hkk : 0 < kk)
    (hne : (cos ph) ^ 2 - kk ^ 2 ≠ 0) :
    uu ^ 2 + bb ^ 2 + kk ^ 2 * uu ^ 2 / ((cos ph) ^ 2 - kk ^ 2) = bb ^ 2 * ((1 + uu ^ 2 / bb ^ 2) * (cos ph) ^ 2 - kk ^ 2) / ((cos ph) ^ 2 - kk ^ 2) := by
  field_simp
  ring

/-- The expression (1+yy²)·cos²(ph) − kk², whose square is the denominator of the angular integrand for the disc, exceeds (1+yy²)·(cos²(ph) − kk²) by exactly yy²·kk². -/
theorem disc_integrand_denominator_excess (yy ph kk : ℝ) (hyy : 0 < yy) (hph : 0 < ph) (hkk : 0 < kk) :
    (1 + yy ^ 2) * (cos ph) ^ 2 - kk ^ 2 - (1 + yy ^ 2) * ((cos ph) ^ 2 - kk ^ 2) = yy ^ 2 * kk ^ 2 := by
  ring

end VelocityDistributionOfSputteredAtomsAlgebraic
